import Mathlib

/-!
# Voided interconnect line with a shunting liner

A void removes all core metal over part of a straight interconnect line, and the current crosses the gap through the intact liner. Core and liner are ohmic, and gm and gl are their cross-sectional areas divided by their resistivities. In the resistance formula, s is the line length and v the void length.

In the core-current profile, s is instead the length of the intact segment from an end face (x = 0) to the void (x = s), and J is the total current. Core and liner each have a uniform potential over their own part of a cross-section, and these potentials are equal at the end face. The transfer length is lam = √(ρc·gm·gl/(p·(gm + gl))), with ρc the contact resistance times area and p the contact perimeter.

The rectangular trench has width ws and height hs; a liner of thickness ts covers its bottom and both side walls.
-/

open Real

namespace VoidedInterconnectLineWithAShunting

/-- If the liner's conduction is neglected in the intact sections, the relative resistance rise equals the void fraction v/s times gm/gl, minus v/s. -/
theorem relative_resistance_rise_neglecting_intact_liner_current (gm gl s v : ℝ) (hgm : 0 < gm) (hgl : 0 < gl) (hs : 0 < s) (hv : 0 < v) :
    v * (1 / gl - 1 / gm) / (s / gm) = v / s * gm / gl - v / s := by
  field_simp

/-- The derivative of the core-current profile with respect to the position x is zero at the end face x = 0. -/
theorem core_current_gradient_zero_at_end_face (gm gl s J lam : ℝ) (hgm : 0 < gm) (hgl : 0 < gl) (hs : 0 < s) (hJ : 0 < J)
    (hlam : 0 < lam) :
    deriv (fun x ↦ J * gm / (gm + gl) * (1 - cosh (x / lam) / cosh (s / lam))) 0 = 0 := by
  have hder : HasDerivAt (fun x ↦ J * gm / (gm + gl) * (1 - cosh (x / lam) / cosh (s / lam))) _ 0 :=
    ((((hasDerivAt_id' _).div_const lam).cosh.div_const (cosh (s / lam))).const_sub 1).const_mul (J * gm / (gm + gl))
  rw [hder.deriv]
  norm_num

/-- The core-current profile is zero at the void, x = s. -/
theorem core_current_zero_at_void (gm gl s J lam : ℝ) (hgm : 0 < gm) (hgl : 0 < gl) (hs : 0 < s) (hJ : 0 < J)
    (hlam : 0 < lam) :
    J * gm / (gm + gl) * (1 - cosh (s / lam) / cosh (s / lam)) = 0 := by
  field_simp
  ring

/-- The trench area minus the core area equals ts·(ws + 2·hs − 2·ts), the cross-sectional area of the liner. -/
theorem liner_area_eq_trench_area_sub_core_area (ws hs ts : ℝ) (hws : 0 < ws) (hhs : 0 < hs) (hts : 0 < ts) :
    ws * hs - (ws - 2 * ts) * (hs - ts) = ts * (ws + 2 * hs - 2 * ts) := by
  ring

end VoidedInterconnectLineWithAShunting
